import Mathlib

/-!
# Kinetic and potential parts of the ring-sum correlation integrand of the electron gas

Consider a uniform, unpolarised electron gas at zero temperature on a rigid neutralising background. L is the coupling constant λ = 1/(π k_F a₀), with k_F the Fermi wave number and a₀ the Bohr radius. The ring sum models the correlation energy per electron as ε_c = (24E_F/π) ∫₀^∞ dz ∫₀^∞ dy z³ [ln(1+P) − P]. Here z = k/(2k_F) and y = ω/(k v_F), with E_F and v_F the Fermi energy and velocity. P = −v(k)χ₀(k,iω) > 0 is minus the Coulomb interaction times the Lindhard function at imaginary frequency. The symbol g is P/λ, which depends only on z and y, so P = L·g. At fixed density and mass, the Hellmann–Feynman theorem gives the potential part u_c = λ ∂ε_c/∂λ and the kinetic part t_c = ε_c − λ ∂ε_c/∂λ. The theorems apply these operations to the bracket in the integrand at fixed g.
-/

open Real

namespace KineticAndPotentialPartsOfThe

/-- For positive L and g, with P = L·g, L times the derivative of ln(1+P) − P with respect to L equals −P²/(1+P). This is the integrand of the potential part u_c, without the factor (24E_F/π) z³. -/
theorem ring_potential_energy_integrand (g L : ℝ) (hg : 0 < g) (hL : 0 < L) :
    L * deriv (fun L ↦ log (1 + L * g) - L * g) L = (-(L * g) ^ 2) / (1 + L * g) := by
  have hder : HasDerivAt (fun L ↦ log (1 + L * g) - L * g) _ L :=
    ((((hasDerivAt_id' _).mul_const g).const_add 1).log (by positivity)).fun_sub ((hasDerivAt_id' _).mul_const g)
  rw [hder.deriv]
  field_simp
  ring

/-- For positive L and g, with P = L·g, subtracting from ln(1+P) − P the product of L and its derivative with respect to L leaves ln(1+P) − P/(1+P). This is the integrand of the kinetic part t_c, without the factor (24E_F/π) z³. -/
theorem ring_kinetic_energy_integrand (g L : ℝ) (hg : 0 < g) (hL : 0 < L) :
    log (1 + L * g) - L * g - L * deriv (fun L ↦ log (1 + L * g) - L * g) L = log (1 + L * g) - L * g / (1 + L * g) := by
  have hder : HasDerivAt (fun L ↦ log (1 + L * g) - L * g) _ L :=
    ((((hasDerivAt_id' _).mul_const g).const_add 1).log (by positivity)).fun_sub ((hasDerivAt_id' _).mul_const g)
  rw [hder.deriv]
  ring

end KineticAndPotentialPartsOfThe
